import Mathlib

/-!
# Born scattering of an electron by static hydrogen: amplitude and truncated inversion

An electron scatters from a hydrogen atom, modelled as a fixed point proton with a frozen 1s cloud, without exchange, in the first Born approximation. With a the Bohr radius and s = r/a, the product rV(r) equals −(1 + s) exp(−2s) in units of a times the Hartree energy. The variable y = qa is the scaled length q of the change in wave vector. The sine transforms of exp(−2s) and s exp(−2s) are y/(y² + 4) and 4y/(y² + 4)². The cloud has form factor F(y) = 16/(y² + 4)², and 2/y² is the proton's Rutherford amplitude in units of a. Reconstructing rV from amplitudes with q ≤ Q leaves an error, due to the point nucleus, proportional to the integral of sin t/t from z to infinity, where z = Qr. The theorems are algebra and calculus steps of this derivation.
-/

open Real

namespace BornScatteringOfAnElectronBy

/-- For y > 0, the two terms y/(y² + 4) and 4y/(y² + 4)² of the sine transform of (1 + s) exp(−2s) add up to (1 − F(y))/y, with F(y) = 16/(y² + 4)². -/
theorem sine_transform_terms_sum_to_form_factor_expression (y : ℝ) (hy : 0 < y) :
    y / (y ^ 2 + 4) + 4 * y / (y ^ 2 + 4) ^ 2 = (1 - 16 / (y ^ 2 + 4) ^ 2) / y := by
  field_simp
  ring

/-- For y > 0, the Rutherford amplitude 2/y² times the screening factor 1 − F(y) equals 2(y² + 8)/(y² + 4)². This product is the Born amplitude in units of a. -/
theorem screened_rutherford_amplitude_closed_form (y : ℝ) (hy : 0 < y) :
    2 / y ^ 2 * (1 - 16 / (y ^ 2 + 4) ^ 2) = 2 * (y ^ 2 + 8) / (y ^ 2 + 4) ^ 2 := by
  field_simp
  ring

/-- For z > 0, the derivative of cos z/z + sin z/z² with respect to z, plus 2 sin z/z³, equals −sin z/z. This is the differential form of integrating the tail of the sine integral by parts twice. -/
theorem sine_integral_tail_by_parts_derivative_identity (z : ℝ) (hz : 0 < z) :
    deriv (fun z ↦ cos z / z + sin z / z ^ 2) z + 2 * sin z / z ^ 3 = (-sin z) / z := by
  have hder : HasDerivAt (fun z ↦ cos z / z + sin z / z ^ 2) _ z :=
    ((hasDerivAt_id' _).cos.fun_div (hasDerivAt_id' _) (by positivity)).fun_add ((hasDerivAt_id' _).sin.fun_div ((hasDerivAt_id' _).fun_pow 2) (by positivity))
  rw [hder.deriv]
  field_simp
  ring

end BornScatteringOfAnElectronBy
